import Mathlib

/-!
# Phases of the wave in an X-ray grating interferometer with a line source

A line source at transverse position xs lies a distance L before a thin phase grating of period p; the analyser plane lies a distance d behind the grating. Waves are paraxial, with wavelength l. A thin sample at the grating, with constant phase gradient dΦ/dx, deflects them by al = (l/2π)·dΦ/dx.

Two propagation results are assumed. First, diffraction order n, deflected by b = al + n·l/p, is a cylindrical wave with phase π·ph at transverse position x in the analyser plane, omitting its grating coefficient and a common phase. Second, the analyser-plane intensity's Fourier component at spatial frequency q is the integral over X of exp(−2πiqX) times the wave just behind the grating at X−s/2 times its conjugate at X+s/2, with shear s = l·d·q.

The variables are taken positive. M denotes the magnification (L+d)/L.
-/

open Real

namespace PhasesOfTheWaveInAn

/-- In the analyser plane, the phase of order n minus that of order zero, divided by π, equals 2n(x − Δ)/(M·p) − n²·l·z/p². Here Δ = al·d − xs·d/L is the displacement of the pattern and z = d/M is the effective propagation distance. -/
theorem diffraction_order_phase_relative_to_zeroth_order (x xs L d l p al n b ph : ℝ) (hx : 0 < x) (hxs : 0 < xs) (hL : 0 < L) (hd : 0 < d)
    (hl : 0 < l) (hp : 0 < p) (hal : 0 < al) (hn : 0 < n) (eb : b = al + n * l / p)
    (eph : ph = (x - xs + b * L) ^ 2 / (l * (L + d)) + 2 * b * xs / l - b ^ 2 * L / l) :
    ph - ((x - xs + (al + 0 * l / p) * L) ^ 2 / (l * (L + d)) + 2 * (al + 0 * l / p) * xs / l - (al + 0 * l / p) ^ 2 * L / l) = 2 * n * (x - al * d + xs * d / L) * L / (p * (L + d)) - n ^ 2 * l * d * L / (p ^ 2 * (L + d)) := by
  subst eph eb
  field_simp
  ring

/-- At shear s = l·d·q, the phase difference of the source wave between X − s/2 and X + s/2, the sample's phase difference −2π·al·s/l and the Fourier phase −2π·q·X add up to −2π·q·(M·X + al·d − xs·d/L). -/
theorem total_phase_of_sheared_wave_product (xs L d l al X q s : ℝ) (hxs : 0 < xs) (hL : 0 < L) (hd : 0 < d) (hl : 0 < l)
    (hal : 0 < al) (hX : 0 < X) (hq : 0 < q) (es : s = l * d * q) :
    π * ((X - xs - s / 2) ^ 2 - (X - xs + s / 2) ^ 2) / (l * L) - 2 * π * al * s / l - 2 * π * q * X = (-2) * π * q * ((L + d) / L * X + al * d - xs * d / L) := by
  subst es
  field_simp
  ring

end PhasesOfTheWaveInAn
